import Mathlib

/-!
# Even–odd effect in a strained (111) metal film: wall offset, subband count and strain coefficient

A metal film of Nl layers with spacing d is modelled by free electrons with Fermi wave number kF and density n = kF³/(3π²), between hard walls a distance L = Nl·d + b apart. Subbands with index up to x = kF·L/π are occupied, and the two leading terms of the electron number per unit area at large x are (kF²/(2π))(2x/3 − 1/2). The film energy oscillates with thickness, with phase θ = 2·kF·d per layer.

For a (111) film of a cubic crystal, k11, k12 and k44 are the elastic constants C₁₁, C₁₂ and C₄₄. In linear elasticity with an unloaded top surface, an equal strain ε in all in-plane directions gives the normal strain −Dε, where D = 2(k11 + 2·k12 − 2·k44)/(k11 + 2·k12 + 4·k44). To first order, θ changes by the fraction −Γε, where Γ = (2/3)(1 + D). The theorems' variables are taken positive.
-/

open Real

namespace EvenOddEffectInAStrained

/-- With the wall offset b = 3π/(4·kF), the two leading terms of the electron number per unit area equal kF³·Nl·d/(3π²), which is n·Nl·d, the number supplied by the atoms. -/
theorem wall_offset_matches_electron_number (Nl kF d : ℝ) (hNl : 0 < Nl) (hkF : 0 < kF) (hd : 0 < d) :
    kF ^ 2 / (2 * π) * (2 * (kF * (Nl * d + 3 * π / (4 * kF)) / π) / 3 - 1 / 2) = kF ^ 3 * Nl * d / (3 * π ^ 2) := by
  field_simp
  ring

/-- With the wall offset b = 3π/(4·kF), the parameter x = kF·L/π equals θ·Nl/(2π) + 3/4, where θ = 2·kF·d. -/
theorem subband_parameter_in_terms_of_phase_per_layer (Nl kF d : ℝ) (hNl : 0 < Nl) (hkF : 0 < kF) (hd : 0 < d) :
    kF * (Nl * d + 3 * π / (4 * kF)) / π = 2 * kF * d * Nl / (2 * π) + 3 / 4 := by
  field_simp

/-- The strain coefficient Γ = (2/3)(1 + D) of a (111) film equals 2(k11 + 2·k12)/(k11 + 2·k12 + 4·k44). -/
theorem strain_coefficient_in_terms_of_elastic_constants (k11 k12 k44 : ℝ) (hk11 : 0 < k11) (hk12 : 0 < k12) (hk44 : 0 < k44) :
    2 / 3 * (1 + 2 * (k11 + 2 * k12 - 2 * k44) / (k11 + 2 * k12 + 4 * k44)) = 2 * (k11 + 2 * k12) / (k11 + 2 * k12 + 4 * k44) := by
  field_simp
  ring

end EvenOddEffectInAStrained
